import Mathlib

/-!
# Damped oscillations of an electron spin coupled to eight relaxing protons

An electron spin (0), initially polarized along x, couples to eight protons through the rotating-frame Hamiltonian H/ħ = (a/4) Z₀(Z₁ + … + Z₈), with Pauli matrices Z and hyperfine constant a. Every spin component relaxes independently at the same rate r. The solution is built from two functions c and s obeying dc/dt = −bs and ds/dt = bc − rs, with b = a/2; the electron's x polarization is exp(−rt)c⁸. The theorems check these two equations for the closed forms

c = exp(−rt/2)[cos Ωt + r sin(Ωt)/(2Ω)],
s = exp(−rt/2)(b/Ω) sin Ωt.

In the theorems, t is time, rs is the rate r, and om is the angular frequency Ω = √(b² − r²/4), all three positive. Further, bq is b = √(Ω² + r²/4), half the hyperfine constant, and cq and sq are the values of c and s at time t.
-/

open Real

namespace DampedOscillationsOfAnElectronSpin

/-- The damped oscillation c = exp(−rt/2)[cos Ωt + r sin(Ωt)/(2Ω)] satisfies dc/dt = −bs for t > 0, where s = exp(−rt/2)(b/Ω) sin Ωt and b = √(Ω² + r²/4). -/
theorem deriv_c_eq_neg_coupling_mul_s (t rs om bq sq : ℝ) (ht : 0 < t) (hrs : 0 < rs) (hom : 0 < om)
    (ebq : bq = √(om ^ 2 + rs ^ 2 / 4))
    (esq : sq = exp ((-rs) * t / 2) * bq * sin (om * t) / om) :
    deriv (fun t ↦ exp ((-rs) * t / 2) * (cos (om * t) + rs * sin (om * t) / (2 * om))) t = (-bq) * sq := by
  subst esq ebq
  have hder : HasDerivAt (fun t ↦ exp ((-rs) * t / 2) * (cos (om * t) + rs * sin (om * t) / (2 * om))) _ t :=
    (((hasDerivAt_id' _).const_mul (-rs)).div_const 2).exp.fun_mul (((hasDerivAt_id' _).const_mul om).cos.fun_add ((((hasDerivAt_id' _).const_mul om).sin.const_mul rs).div_const (2 * om)))
  rw [hder.deriv]
  field_simp
  rw [Real.sq_sqrt (by positivity)]
  ring

/-- The damped oscillation s = exp(−rt/2)(b/Ω) sin Ωt, with b = √(Ω² + r²/4), satisfies ds/dt = bc − rs for t > 0, where c = exp(−rt/2)[cos Ωt + r sin(Ωt)/(2Ω)]. -/
theorem deriv_s_eq_coupling_mul_c_sub_rate_mul_s (t rs om bq cq sq : ℝ) (ht : 0 < t) (hrs : 0 < rs) (hom : 0 < om)
    (ebq : bq = √(om ^ 2 + rs ^ 2 / 4))
    (ecq : cq = exp ((-rs) * t / 2) * (cos (om * t) + rs * sin (om * t) / (2 * om)))
    (esq : sq = exp ((-rs) * t / 2) * bq * sin (om * t) / om) :
    deriv (fun t ↦ exp ((-rs) * t / 2) * √(om ^ 2 + rs ^ 2 / 4) * sin (om * t) / om) t = bq * cq - rs * sq := by
  subst esq ecq ebq
  have hder : HasDerivAt (fun t ↦ exp ((-rs) * t / 2) * √(om ^ 2 + rs ^ 2 / 4) * sin (om * t) / om) _ t :=
    (((((hasDerivAt_id' _).const_mul (-rs)).div_const 2).exp.mul_const (√(om ^ 2 + rs ^ 2 / 4))).fun_mul ((hasDerivAt_id' _).const_mul om).sin).div_const om
  rw [hder.deriv]
  field_simp
  ring

end DampedOscillationsOfAnElectronSpin
